import Mathlib

/-!
# Equilibrium shift and relaxation of A + B ⇌ C

A reaction A + B ⇌ C in solution is an elementary step with mass-action rates. Its equilibrium constant K obeys ln K = −ΔG/(Rg·th), with ΔG = h0 + cp·(th − 1) − th·(s0 + cp·ln th) + v0·p. Here th is the temperature in units of a reference temperature, p the pressure relative to a reference pressure, and Rg the gas constant. At th = 1 and p = 0 the standard reaction enthalpy and entropy are h0 and s0; the standard reaction heat capacity cp and volume v0 are constant.

The equilibrium concentrations of A, B and C are a, b and cc, the dissociation constant is a·b/cc, and kfs is the forward rate constant. The extent of reaction per volume, counted from equilibrium, is x. In the time course it is y0 at time zero and ysol at time t; lam is the inverse relaxation time, and gs = kfs·y0/lam.
-/

open Real

namespace EquilibriumShiftAndRelaxationOfA

/-- The derivative of ln K with respect to temperature at constant pressure is the standard reaction enthalpy at that temperature and pressure, divided by the gas constant times the temperature squared. -/
theorem log_equilibrium_constant_temperature_derivative (th p h0 s0 v0 cp Rg : ℝ) (hth : 0 < th) (hp : 0 < p) (hh0 : 0 < h0) (hs0 : 0 < s0)
    (hv0 : 0 < v0) (hcp : 0 < cp) (hRg : 0 < Rg) :
    deriv (fun th ↦ (-(h0 + cp * (th - 1) - th * (s0 + cp * log th) + v0 * p)) / (Rg * th)) th = (h0 + cp * (th - 1) + v0 * p) / (Rg * th ^ 2) := by
  have hder : HasDerivAt (fun th ↦ (-(h0 + cp * (th - 1) - th * (s0 + cp * log th) + v0 * p)) / (Rg * th)) _ th :=
    ((((((hasDerivAt_id' _).sub_const 1).const_mul cp).const_add h0).fun_sub ((hasDerivAt_id' _).fun_mul ((((hasDerivAt_id' _).log (by positivity)).const_mul cp).const_add s0))).add_const (v0 * p)).fun_neg.fun_div ((hasDerivAt_id' _).const_mul Rg) (by positivity)
  rw [hder.deriv]
  field_simp
  ring

/-- The derivative of ln K with respect to pressure at constant temperature is minus the standard reaction volume divided by the gas constant times the temperature. -/
theorem log_equilibrium_constant_pressure_derivative (th p h0 s0 v0 cp Rg : ℝ) (hth : 0 < th) (hp : 0 < p) (hh0 : 0 < h0) (hs0 : 0 < s0)
    (hv0 : 0 < v0) (hcp : 0 < cp) (hRg : 0 < Rg) :
    deriv (fun p ↦ (-(h0 + cp * (th - 1) - th * (s0 + cp * log th) + v0 * p)) / (Rg * th)) p = (-v0) / (Rg * th) := by
  have hder : HasDerivAt (fun p ↦ (-(h0 + cp * (th - 1) - th * (s0 + cp * log th) + v0 * p)) / (Rg * th)) _ p :=
    (((hasDerivAt_id' _).const_mul v0).const_add (h0 + cp * (th - 1) - th * (s0 + cp * log th))).fun_neg.div_const (Rg * th)
  rw [hder.deriv]
  ring

/-- The reciprocal of the sum of the inverse equilibrium concentrations equals the dissociation constant times the concentration of C, divided by the sum of the concentrations of A and B and the dissociation constant. -/
theorem amplitude_factor_eq_dissociation_constant_form (a b cc : ℝ) (ha : 0 < a) (hb : 0 < b) (hcc : 0 < cc) :
    1 / (1 / a + 1 / b + 1 / cc) = a * b / cc * cc / (a + b + a * b / cc) := by
  field_simp
  ring

/-- Minus the derivative of the net reaction rate with respect to the extent per volume, taken at equilibrium, equals the forward rate at equilibrium times the sum of the inverse equilibrium concentrations. -/
theorem linearized_relaxation_rate_eq_forward_rate_mul_sum_inv (a b cc kfs : ℝ) (ha : 0 < a) (hb : 0 < b) (hcc : 0 < cc) (hkfs : 0 < kfs) :
    -deriv (fun x ↦ kfs * (a - x) * (b - x) - kfs * a * b / cc * (cc + x)) 0 = kfs * a * b * (1 / a + 1 / b + 1 / cc) := by
  have hder : HasDerivAt (fun x ↦ kfs * (a - x) * (b - x) - kfs * a * b / cc * (cc + x)) _ 0 :=
    ((((hasDerivAt_id' _).const_sub a).const_mul kfs).fun_mul ((hasDerivAt_id' _).const_sub b)).fun_sub (((hasDerivAt_id' _).const_add cc).const_mul (kfs * a * b / cc))
  rw [hder.deriv]
  field_simp
  ring

/-- The net reaction rate is exactly a linear plus a quadratic term in the extent per volume from equilibrium. The linear coefficient is minus the forward rate constant times the sum of the equilibrium concentrations of A and B and the dissociation constant, and the quadratic coefficient is the forward rate constant. -/
theorem net_rate_eq_linear_add_quadratic (a b cc kfs x : ℝ) (ha : 0 < a) (hb : 0 < b) (hcc : 0 < cc) (hkfs : 0 < kfs) :
    kfs * (a - x) * (b - x) - kfs * a * b / cc * (cc + x) = (-kfs) * (a + b + a * b / cc) * x + kfs * x ^ 2 := by
  field_simp
  ring

/-- The closed-form time course y0·exp(−lam·t)/(1 − gs + gs·exp(−lam·t)) satisfies the rate law dy/dt = −lam·y + kfs·y² for positive y0, wherever its denominator is nonzero. -/
theorem nonlinear_relaxation_solution_satisfies_rate_law (kfs t y0 lam gs ysol : ℝ) (hkfs : 0 < kfs) (ht : 0 < t) (hy0 : 0 < y0) (hlam : 0 < lam)
    (hne : 1 - gs + gs * exp ((-lam) * t) ≠ 0)
    (hne1 : 1 - kfs * y0 / lam + kfs * y0 / lam * exp ((-lam) * t) ≠ 0)
    (egs : gs = kfs * y0 / lam)
    (eysol : ysol = y0 * exp ((-lam) * t) / (1 - gs + gs * exp ((-lam) * t))) :
    deriv (fun t ↦ y0 * exp ((-lam) * t) / (1 - kfs * y0 / lam + kfs * y0 / lam * exp ((-lam) * t))) t = (-lam) * ysol + kfs * ysol ^ 2 := by
  subst eysol egs
  have hder : HasDerivAt (fun t ↦ y0 * exp ((-lam) * t) / (1 - kfs * y0 / lam + kfs * y0 / lam * exp ((-lam) * t))) _ t :=
    (((hasDerivAt_id' _).const_mul (-lam)).exp.const_mul y0).fun_div ((((hasDerivAt_id' _).const_mul (-lam)).exp.const_mul (kfs * y0 / lam)).const_add (1 - kfs * y0 / lam)) hne1
  rw [hder.deriv]
  field_simp
  ring

end EquilibriumShiftAndRelaxationOfA
